import Mathlib

/-!
# Entropy production in stepwise heating and cooling

A body with constant heat capacity C stays in one phase at fixed pressure. It touches one or more reservoirs in turn and reaches equilibrium with each. Every reservoir keeps its temperature and has no internal irreversibility. For one contact, x is the natural logarithm of the reservoir temperature divided by the body's temperature before the contact. The entropy production of body and reservoir together, divided by C, is then x − 1 + exp(−x). A second value of this logarithm, m, serves as reference; for a sequence of contacts it is the mean of their x. When heating and cooling between the same two temperatures are compared, y is the logarithm of the higher temperature divided by the lower, so x is y for heating and −y for cooling. With two reservoirs, Ta is the initial temperature of the body, th the temperature of the first reservoir and Tb that of the last. All temperatures are absolute.
-/

open Real

namespace EntropyProductionInStepwiseHeatingAnd

/-- For a single contact between the same two temperatures, the entropy production of cooling minus that of heating, divided by C, equals 2 sinh y − 2y. -/
theorem cooling_minus_heating_entropy_production (y : ℝ) (hy : 0 < y) :
    (-y) - 1 + exp y - (y - 1 + exp (-y)) = 2 * sinh y - 2 * y := by
  simp only [Real.sinh_eq, Real.cosh_eq, Real.tanh_eq_sinh_div_cosh]
  field_simp
  ring

/-- With one intermediate reservoir, the derivative of the total entropy production divided by C with respect to the intermediate temperature th is zero at the geometric mean of Ta and Tb. -/
theorem entropy_production_stationary_at_geometric_mean (Ta Tb : ℝ) (hTa : 0 < Ta) (hTb : 0 < Tb) :
    deriv (fun th ↦ log (Tb / Ta) - 2 + Ta / th + th / Tb) (√(Ta * Tb)) = 0 := by
  have hder : HasDerivAt (fun th ↦ log (Tb / Ta) - 2 + Ta / th + th / Tb) _ (√(Ta * Tb)) :=
    (((hasDerivAt_const _ Ta).fun_div (hasDerivAt_id' _) (by positivity)).const_add (log (Tb / Ta) - 2)).fun_add ((hasDerivAt_id' _).div_const Tb)
  rw [hder.deriv]
  field_simp
  rw [Real.sq_sqrt (by positivity)]
  ring

/-- The entropy production divided by C of a contact with logarithm x equals its value at m, plus a term linear in x − m, plus exp(−m) times its value at x − m. -/
theorem contact_entropy_production_about_reference_step (x m : ℝ) :
    x - 1 + exp (-x) = m - 1 + exp (-m) + (1 - exp (-m)) * (x - m) + exp (-m) * (x - m - 1 + exp (-(x - m))) := by
  simp only [Real.exp_add, Real.exp_sub, Real.exp_neg]
  field_simp
  ring

end EntropyProductionInStepwiseHeatingAnd
